import Mathlib

/-!
# Electron balance on a polar cation face with vacancies and hydroxyl

A zinc blende or wurtzite crystal ends in a cation plane where each cation has lost one of its four neighbours. Zc is the number of valence electrons of a cation; the anion has 8 − Zc. Each atom divides its valence electrons equally among its four bonds. x is the fraction of surface cations removed as neutral atoms, each removal leaving three anion dangling bonds. th is the number of OH groups per cation site of the full plane; each OH brings one electron to its bond with the surface. In a closed shell, cation dangling bonds are empty, while anion dangling bonds and surface–OH bonds hold two electrons each. All electron numbers are per cation site of the full plane.
-/

open Real

namespace ElectronBalanceOnAPolarCation

/-- The electrons released by emptying the dangling bonds of the remaining cations, minus those needed to fill the anion dangling bonds at the vacancies, equal Zc/4 − x·Zc per site. -/
theorem electron_surplus_with_vacancies (x Zc : ℝ) (hx : 0 < x) (hZc : 0 < Zc) :
    (1 - x) * Zc / 4 - 3 * x * (2 - (8 - Zc) / 4) = Zc / 4 - x * Zc := by
  ring

/-- With cation vacancies and OH groups together, the electrons present in the dangling bonds and surface–OH bonds exceed the number required for a closed shell by Zc/4 − x·Zc − th per site. -/
theorem electron_surplus_with_vacancies_and_hydroxyl (x th Zc : ℝ) (hx : 0 < x) (hth : 0 < th) (hZc : 0 < Zc) :
    (1 - x) * Zc / 4 + 3 * x * (8 - Zc) / 4 + th - (6 * x + 2 * th) = Zc / 4 - x * Zc - th := by
  ring

end ElectronBalanceOnAPolarCation
